import Mathlib

/-!
# π fractions and level gap in a p shell split by a bond and spin–orbit coupling

Six occupied valence spinors of a closed-shell linear molecule are assumed to have the Fock matrix ε_π + z l·s − d P_σ. Here ε_π is the π level without spin–orbit coupling, z > 0 is the spin–orbit constant, l and s are the orbital (l = 1) and spin matrices, P_σ projects on the σ functions, and d > 0 is their lowering by the bond.

The block with axial angular momentum 1/2 has the eigenvalues ε± = ε_π − z/4 − d/2 ± Ds/2, separated by the gap Ds = √((d − z/2)² + 2z²). By the Hellmann–Feynman theorem, taken as given, the π fraction of each eigenspinor is 1 + ∂ε±/∂d at fixed z and ε_π. The differentiated expressions omit the constant ε_π. The symbol ws denotes 1/2 + (d − z/2)/(2·Ds).
-/

open Real

namespace FractionsAndLevelGapInA

/-- For the upper level, the Hellmann–Feynman expression for the π fraction, 1 + ∂ε₊/∂d, equals ws = 1/2 + (d − z/2)/(2·Ds). -/
theorem upper_level_pi_fraction (z d Ds ws : ℝ) (hz : 0 < z) (hd : 0 < d) (hne : 2 * Ds ≠ 0)
    (eDs : Ds = √((d - z / 2) ^ 2 + 2 * z ^ 2)) (ews : ws = 1 / 2 + (d - z / 2) / (2 * Ds)) :
    1 + deriv (fun d ↦ (-z) / 4 - d / 2 + √((d - z / 2) ^ 2 + 2 * z ^ 2) / 2) d = ws := by
  subst ews eDs
  have hder : HasDerivAt (fun d ↦ (-z) / 4 - d / 2 + √((d - z / 2) ^ 2 + 2 * z ^ 2) / 2) _ d :=
    (((hasDerivAt_id' _).div_const 2).const_sub ((-z) / 4)).fun_add ((((((hasDerivAt_id' _).sub_const (z / 2)).fun_pow 2).add_const (2 * z ^ 2)).sqrt (by positivity)).div_const 2)
  rw [hder.deriv]
  ring

/-- For the lower level, the Hellmann–Feynman expression for the π fraction, 1 + ∂ε₋/∂d, equals 1 − ws. -/
theorem lower_level_pi_fraction (z d Ds ws : ℝ) (hz : 0 < z) (hd : 0 < d) (hne : 2 * Ds ≠ 0)
    (eDs : Ds = √((d - z / 2) ^ 2 + 2 * z ^ 2)) (ews : ws = 1 / 2 + (d - z / 2) / (2 * Ds)) :
    1 + deriv (fun d ↦ (-z) / 4 - d / 2 - √((d - z / 2) ^ 2 + 2 * z ^ 2) / 2) d = 1 - ws := by
  subst ews eDs
  have hder : HasDerivAt (fun d ↦ (-z) / 4 - d / 2 - √((d - z / 2) ^ 2 + 2 * z ^ 2) / 2) _ d :=
    (((hasDerivAt_id' _).div_const 2).const_sub ((-z) / 4)).fun_sub ((((((hasDerivAt_id' _).sub_const (z / 2)).fun_pow 2).add_const (2 * z ^ 2)).sqrt (by positivity)).div_const 2)
  rw [hder.deriv]
  ring

/-- The gap Ds between the two levels with axial angular momentum 1/2 satisfies (d + 3z/2)² − Ds² = 4·d·z. -/
theorem level_gap_square_identity (z d Ds : ℝ) (hz : 0 < z) (hd : 0 < d) (eDs : Ds = √((d - z / 2) ^ 2 + 2 * z ^ 2)) :
    (d + 3 * z / 2) ^ 2 - Ds ^ 2 = 4 * d * z := by
  subst eDs
  rw [Real.sq_sqrt (by positivity)]
  ring

end FractionsAndLevelGapInA
